import Mathlib

/-!
# Wafer load and polysilicon growth rate in a well-mixed furnace

A hot-wall furnace deposits polysilicon from dilute silane. The gas is well mixed, operation is steady at fixed temperature and pressure, and surfaces consume silane irreversibly at first order.

Q is the volumetric gas flow, equal at inlet and outlet, and c0 the feed's silane concentration, both at reactor conditions. cs is the steady silane concentration in the reactor and outlet. k is the surface rate coefficient: unit effective area consumes k·cs molecules per unit time. The total effective area is A = A0 + N·A1, where A0 belongs to the fixed hot parts, A1 to one wafer, and N is the wafer number, treated as continuous. Q, c0, k, A0 and A1 are positive and independent of N.

The growth rate is proportional to cs. Relative to its value in gas of feed composition, it is 1/(1 + k(A0 + N·A1)/Q). log is the natural logarithm.
-/

open Real

namespace WaferLoadAndPolysiliconGrowthRate

/-- At the concentration cs = c0/(1 + kA/Q), the silane supply Q·c0 minus the outflow Q·cs and the surface consumption k·A·cs is zero. -/
theorem steady_concentration_satisfies_silane_balance (k A Q c0 cs : ℝ) (hk : 0 < k) (hA : 0 < A) (hQ : 0 < Q) (hc0 : 0 < c0)
    (ecs : cs = c0 / (1 + k * A / Q)) :
    Q * c0 - Q * cs - k * A * cs = 0 := by
  subst ecs
  field_simp
  ring

/-- The logarithmic sensitivity of the relative growth rate 1/(1 + k(A0 + N·A1)/Q) to the wafer number N > 0, that is, N times the derivative of its logarithm with respect to N, equals −k·N·A1/(Q + k(A0 + N·A1)). -/
theorem log_sensitivity_of_growth_rate_to_wafer_number (k A0 A1 Q N : ℝ) (hk : 0 < k) (hA0 : 0 < A0) (hA1 : 0 < A1) (hQ : 0 < Q) (hN : 0 < N) :
    N * deriv (fun N ↦ log (1 / (1 + k * (A0 + N * A1) / Q))) N = (-k) * N * A1 / (Q + k * (A0 + N * A1)) := by
  have hder : HasDerivAt (fun N ↦ log (1 / (1 + k * (A0 + N * A1) / Q))) _ N :=
    ((hasDerivAt_const _ 1).fun_div ((((((hasDerivAt_id' _).mul_const A1).const_add A0).const_mul k).div_const Q).const_add 1) (by positivity)).log (by positivity)
  rw [hder.deriv]
  field_simp
  ring

end WaferLoadAndPolysiliconGrowthRate
